import Mathlib

/-!
# Acoustic-phonon mobility of holes in two bands: equal masses and the Einstein relation

Non-degenerate heavy and light holes, of masses m_h and m_l, occupy two isotropic parabolic bands with a common edge. Acoustic phonons scatter them elastically within and between the bands with equal strength. The drift mobility μ is then proportional to the mass factor S₁/S₃², where S₁ = m_h^(1/2) + m_l^(1/2) and S₃ = m_h^(3/2) + m_l^(3/2); for a single band this factor is m_h^(−5/2). The symbol ma is the common mass when m_h = m_l.

In equilibrium in a weak uniform electric field Fx along the coordinate x, the hole density is taken to be p(x) = exp(ch·Fx·x/th), in units of its value at x = 0. Here ch is the hole charge +e, th is the thermal energy k_BT, and Dd is the diffusion coefficient. The drift current density is ch·p·μ·Fx and the diffusion current density is −ch·Dd·dp/dx. All variables are taken positive.
-/

open Real

namespace AcousticPhononMobilityOfHolesIn

/-- When both bands have the same mass ma, the mass factor S₁/S₃² of the mobility is half the one-band value ma^(−5/2). -/
theorem mass_factor_for_equal_masses_is_half_one_band_value (ma : ℝ) (hma : 0 < ma) :
    (√ma + √ma) / ((√ma) ^ 3 + (√ma) ^ 3) ^ 2 = 1 / (√ma) ^ 5 / 2 := by
  field_simp
  ring

/-- For the equilibrium density p(x) = exp(ch·Fx·x/th), the term ch·Dd·dp/dx, which is minus the diffusion current density, equals the drift current density ch·p·μ·Fx with the Einstein mobility μ = ch·Dd/th. -/
theorem diffusion_balances_drift_with_einstein_mobility (x th Dd Fx ch : ℝ) (hx : 0 < x) (hth : 0 < th) (hDd : 0 < Dd) (hFx : 0 < Fx)
    (hch : 0 < ch) :
    ch * Dd * deriv (fun x ↦ exp (ch * Fx * x / th)) x = ch * exp (ch * Fx * x / th) * (ch * Dd / th) * Fx := by
  have hder : HasDerivAt (fun x ↦ exp (ch * Fx * x / th)) _ x :=
    (((hasDerivAt_id' _).const_mul (ch * Fx)).div_const th).exp
  rw [hder.deriv]
  ring

end AcousticPhononMobilityOfHolesIn
